import Mathlib

/-!
# Dot formation threshold of InGaAs on GaAs and its shift by antimony

InGaAs with indium fraction x₀ grows on GaAs, one monolayer per step. Each step, a fixed fraction r of the surface indium floats up and the rest is buried. Dots appear when the floating amount reaches Sv monolayers, which requires x₀ > Sv(1 − r)/r, the threshold.

In the first theorem, rv is r and mv = Sv/x₀. The load u = mv(1 − rv)/rv is the threshold divided by x₀, and r_c = mv/(1 + mv) is the critical floating fraction.

In the second, antimony covers a fraction yv/(1 + yv) of the surface (Langmuir isotherm) without changing Sv; yv is its pressure divided by the pressure of half coverage. Indium floats with probability rv on bare sites and qv on covered ones, so averaging gives r = (rv + yv·qv)/(1 + yv).
-/

open Real

namespace DotFormationThresholdOfIngaasOn

/-- One minus the load u equals (rv − r_c)/(rv(1 − r_c)), where r_c = mv/(1 + mv) is the critical floating fraction. -/
theorem one_sub_load_in_terms_of_critical_floating_fraction (mv rv : ℝ) (hmv : 0 < mv) (hrv : 0 < rv) (hne : rv * (1 - mv / (1 + mv)) ≠ 0) :
    1 - mv * (1 - rv) / rv = (rv - mv / (1 + mv)) / (rv * (1 - mv / (1 + mv))) := by
  field_simp
  ring

/-- With the site-averaged floating fraction, the threshold indium fraction equals x_a + (x_b − x_a)·yv/(yv + rv/qv). Here x_a = Sv(1 − rv)/rv and x_b = Sv(1 − qv)/qv are the thresholds of the bare and the fully antimony-covered surface. -/
theorem threshold_indium_fraction_vs_antimony_pressure (Sv yv rv qv : ℝ) (hSv : 0 < Sv) (hyv : 0 < yv) (hrv : 0 < rv) (hqv : 0 < qv) :
    Sv * (1 - (rv + yv * qv) / (1 + yv)) / ((rv + yv * qv) / (1 + yv)) = Sv * (1 - rv) / rv + (Sv * (1 - qv) / qv - Sv * (1 - rv) / rv) * yv / (yv + rv / qv) := by
  field_simp
  ring

end DotFormationThresholdOfIngaasOn
